import Mathlib

/-!
# Reverse transmission and terminations of a linear two-port

A linear two-port, described at one frequency by its scattering parameters, is connected to a source at port 1 and a load at port 2. The reference resistance is real, positive and equal at both ports.

k11, k12, k21 and k22 are the scattering parameters S11, S12, S21 and S22, and c1 and c2 are the reflection coefficients of source and load. All six are taken here as positive real numbers. The input reflection coefficient of the loaded two-port is Γin = k11 + k12·k21·c2/(1 − k22·c2). Reverse transmission enters through X = k12·k21·c1·c2/((1 − k11·c1)(1 − k22·c2)).

For either port, v is the modulus of its own scattering parameter (S11 or S22) and r is the modulus of the reflection coefficient Γ of its termination. For v·r < 1, the quotient r/(1 − v·r) is an upper bound on |Γ|/|1 − SΓ|, where S is that scattering parameter.
-/

open Real

namespace ReverseTransmissionAndTerminationsOfA

/-- For positive real coefficients and nonzero denominators, one minus the product of the source reflection coefficient and Γin equals (1 − k11·c1)(1 − X). -/
theorem one_sub_source_mul_input_reflection_eq (k11 k12 k21 k22 c1 c2 : ℝ) (hk11 : 0 < k11) (hk12 : 0 < k12) (hk21 : 0 < k21)
    (hk22 : 0 < k22) (hc1 : 0 < c1) (hc2 : 0 < c2) (hne : 1 - k22 * c2 ≠ 0)
    (hne1 : (1 - k11 * c1) * (1 - k22 * c2) ≠ 0) :
    1 - c1 * (k11 + k12 * k21 * c2 / (1 - k22 * c2)) = (1 - k11 * c1) * (1 - k12 * k21 * c1 * c2 / ((1 - k11 * c1) * (1 - k22 * c2))) := by
  grind

/-- The derivative of the bound r/(1 − v·r) with respect to the termination's reflection modulus r, at fixed v, is 1/(1 − v·r)². -/
theorem deriv_termination_reflection_bound (r v : ℝ) (hr : 0 < r) (hv : 0 < v) (hne : 1 - v * r ≠ 0) (hne1 : (1 - v * r) ^ 2 ≠ 0) :
    deriv (fun r ↦ r / (1 - v * r)) r = 1 / (1 - v * r) ^ 2 := by
  have hder : HasDerivAt (fun r ↦ r / (1 - v * r)) _ r :=
    (hasDerivAt_id' _).fun_div (((hasDerivAt_id' _).const_mul v).const_sub 1) hne
  rw [hder.deriv]
  ring

end ReverseTransmissionAndTerminationsOfA
